import Mathlib

/-!
# Water-vapour limit of a gas-ballast pump

A gas-transfer pump draws in pure water vapour at pressure w with volume rate Sq, and admits moist ballast air at total pressure u0 with volume rate Bq. The partial pressure of water vapour in the ballast is ua. Both volume rates refer to the same temperature, the gases are ideal and the flows are steady. The mixture leaves at exhaust pressure ue; us is the saturation pressure of water at the pump temperature. Without condensation, the mole fraction of vapour in the exhaust is (Bq·ua + Sq·w)/(Bq·u0 + Sq·w). The largest inlet pressure that leaves the exhaust free of liquid is Bq/Sq·(u0·us − ua·ue)/(ue − us), for ue > us and ua·ue ≤ u0·us.
-/

open Real

namespace WaterVapourLimitOfAGas

/-- The derivative of the exhaust's vapour mole fraction with respect to the inlet pressure w is Bq·Sq·(u0 − ua)/(Bq·u0 + Sq·w)². -/
theorem deriv_vapour_mole_fraction_wrt_inlet_pressure (Bq Sq u0 ua w : ℝ) (hBq : 0 < Bq) (hSq : 0 < Sq) (hu0 : 0 < u0) (hua : 0 < ua)
    (hw : 0 < w) :
    deriv (fun w ↦ (Bq * ua + Sq * w) / (Bq * u0 + Sq * w)) w = Bq * Sq * (u0 - ua) / (Bq * u0 + Sq * w) ^ 2 := by
  have hder : HasDerivAt (fun w ↦ (Bq * ua + Sq * w) / (Bq * u0 + Sq * w)) _ w :=
    (((hasDerivAt_id' _).const_mul Sq).const_add (Bq * ua)).fun_div (((hasDerivAt_id' _).const_mul Sq).const_add (Bq * u0)) (by positivity)
  rw [hder.deriv]
  ring

/-- When the inlet pressure equals the limiting value, the partial pressure of water vapour in the exhaust equals the saturation pressure us. -/
theorem exhaust_vapour_pressure_eq_saturation_at_inlet_limit (Bq Sq u0 us ua ue : ℝ) (hBq : 0 < Bq) (hSq : 0 < Sq) (hu0 : 0 < u0) (hus : 0 < us)
    (hua : 0 < ua) (hue : 0 < ue)
    (hne : Bq * u0 + Sq * (Bq / Sq * (u0 * us - ua * ue) / (ue - us)) ≠ 0)
    (hne1 : ue - us ≠ 0) :
    ue * (Bq * ua + Sq * (Bq / Sq * (u0 * us - ua * ue) / (ue - us))) / (Bq * u0 + Sq * (Bq / Sq * (u0 * us - ua * ue) / (ue - us))) = us := by
  grind

/-- The derivative of the limiting inlet pressure with respect to the exhaust pressure ue is −(Bq/Sq)·us·(u0 − ua)/(ue − us)². -/
theorem deriv_inlet_pressure_limit_wrt_exhaust_pressure (Bq Sq u0 us ua ue : ℝ) (hBq : 0 < Bq) (hSq : 0 < Sq) (hu0 : 0 < u0) (hus : 0 < us)
    (hua : 0 < ua) (hue : 0 < ue) (hne : ue - us ≠ 0) (hne1 : (ue - us) ^ 2 ≠ 0) :
    deriv (fun ue ↦ Bq / Sq * (u0 * us - ua * ue) / (ue - us)) ue = (-(Bq / Sq)) * us * (u0 - ua) / (ue - us) ^ 2 := by
  have hder : HasDerivAt (fun ue ↦ Bq / Sq * (u0 * us - ua * ue) / (ue - us)) _ ue :=
    ((((hasDerivAt_id' _).const_mul ua).const_sub (u0 * us)).const_mul (Bq / Sq)).fun_div ((hasDerivAt_id' _).sub_const us) hne
  rw [hder.deriv]
  ring

end WaterVapourLimitOfAGas
